import Mathlib

/-!
# Seam height of a merged spacer: overetch dependence and the quadratic for the film thickness

Two parallel mandrels of height Hs, with vertical walls and sharp corners, stand a gap gs apart. A conformal film of thickness ts coats them, rounding their upper corners with arcs of radius ts. For gs < 2·ts the films merge, and the arcs cross at a seam √(ts² − gs²/4) above the mandrel tops. A vertical etch lowers the film by ts·(1 + fs), where fs is the fractional overetch and Hs > ts·(1 + fs). The mandrels are then removed. The remaining line is lowest at its seam, with height Hs − ts·(1 + fs) + √(ts² − gs²/4). Ds is the height that may be lost: Hs minus the height required of a hard mask. The seam has exactly the required height when √(ts² − gs²/4) = ts·(1 + fs) − Ds. All symbols are positive reals.
-/

open Real

namespace SeamHeightOfAMergedSpacer

/-- At fixed mandrel height, gap and film thickness, the derivative of the seam height Hs − ts·(1 + fs) + √(ts² − gs²/4) with respect to the fractional overetch fs is −ts. -/
theorem seam_height_deriv_overetch_eq_neg_thickness (ts gs fs Hs : ℝ) (hts : 0 < ts) (hgs : 0 < gs) (hfs : 0 < fs) (hHs : 0 < Hs) :
    deriv (fun fs ↦ Hs - ts * (1 + fs) + √(ts ^ 2 - gs ^ 2 / 4)) fs = -ts := by
  have hder : HasDerivAt (fun fs ↦ Hs - ts * (1 + fs) + √(ts ^ 2 - gs ^ 2 / 4)) _ fs :=
    ((((hasDerivAt_id' _).const_add 1).const_mul ts).const_sub Hs).add_const (√(ts ^ 2 - gs ^ 2 / 4))
  rw [hder.deriv]
  ring

/-- The difference (ts·(1 + fs) − Ds)² − (ts² − gs²/4) between the squared sides of the required-height condition equals fs·(2 + fs)·ts² − 2·(1 + fs)·Ds·ts + Ds² + gs²/4, a quadratic in the film thickness ts. -/
theorem squared_required_height_condition_expands_to_quadratic_in_thickness (ts gs fs Ds : ℝ) (hts : 0 < ts) (hgs : 0 < gs) (hfs : 0 < fs) (hDs : 0 < Ds) :
    (ts * (1 + fs) - Ds) ^ 2 - (ts ^ 2 - gs ^ 2 / 4) = fs * (2 + fs) * ts ^ 2 - 2 * (1 + fs) * Ds * ts + Ds ^ 2 + gs ^ 2 / 4 := by
  ring

end SeamHeightOfAMergedSpacer
